import Mathlib

/-!
# Ion entry speed and the relaxation of a plasma sheath

A plate at constant voltage faces a plasma of uniform density. Its planar, collisionless sheath holds singly charged ions of mass M and no electrons. Ions enter at the Bohm speed, and the field vanishes at the sheath edge. The current collected at the moving edge is set equal to the steady space-charge-limited current at the same thickness.

p is the potential drop from the edge to a point inside the sheath, and U is half the electron temperature in volts. K = (j/ε₀)√(M/(2e)), with ion current density j. Half the squared field is 2K(√(p + U) − √U), and Poisson's equation sets the second derivative of the potential drop with respect to depth equal to K/√(p + U).

y is the sheath thickness and a its steady value. The outward edge velocity divided by the Bohm speed is a²/y² − 1.
-/

open Real

namespace IonEntrySpeedAndTheRelaxation

/-- The derivative of half the squared field with respect to the potential drop p is K/√(p + U), the right-hand side of Poisson's equation in the sheath. -/
theorem deriv_half_sq_field_eq_poisson_rhs (K p U : ℝ) (hK : 0 < K) (hp : 0 < p) (hU : 0 < U) :
    deriv (fun p ↦ 2 * K * (√(p + U) - √U)) p = K / √(p + U) := by
  have hder : HasDerivAt (fun p ↦ 2 * K * (√(p + U) - √U)) _ p :=
    ((((hasDerivAt_id' _).add_const U).sqrt (by positivity)).sub_const (√U)).const_mul (2 * K)
  rw [hder.deriv]
  ring

/-- At the steady thickness a, the derivative of the edge velocity, in units of the Bohm speed, with respect to the sheath thickness is −2/a. -/
theorem deriv_edge_velocity_at_steady_thickness (a : ℝ) (ha : 0 < a) :
    deriv (fun y ↦ a ^ 2 / y ^ 2 - 1) a = (-2) / a := by
  have hder : HasDerivAt (fun y ↦ a ^ 2 / y ^ 2 - 1) _ a :=
    ((hasDerivAt_const _ (a ^ 2)).fun_div ((hasDerivAt_id' _).fun_pow 2) (by positivity)).sub_const 1
  rw [hder.deriv]
  field_simp
  ring

end IonEntrySpeedAndTheRelaxation
